import Mathlib

/-!
# Cell Leakage and Precharge Level in a One-Transistor DRAM

A one-transistor DRAM cell is read by sharing its charge, without loss, with a bitline precharged to the voltage p. A full write sets the cell to the supply voltage u for a 1 and to zero for a 0.

In the leakage laws, the cell leaks linearly to a plate at u/2, with time constant w; t is the time since the write. In the charge-sharing formula, a and b are the cell voltages of a stored 1 and a stored 0 just before the read, and k = Cₛ/(Cₛ + C_b), with storage capacitance Cₛ and bitline capacitance C_b.

In the last two theorems, the cell leaks linearly to the bitline instead, which is held at its precharge level. Over the retention interval, the distance from that level shrinks by the factor g for a 1 and d for a 0. The precharge level ps = u·g/(g + d) makes the two read signals equal.
-/

open Real

namespace CellLeakageAndPrechargeLevelIn

/-- The voltage u/2 · (1 + exp(−t/w)) of a stored 1 changes at a rate equal to minus its distance from the plate voltage u/2, divided by the time constant w. -/
theorem stored_one_satisfies_leakage_law (u w t : ℝ) (hu : 0 < u) (hw : 0 < w) (ht : 0 < t) :
    deriv (fun t ↦ u / 2 * (1 + exp ((-t) / w))) t = (-(u / 2 * (1 + exp ((-t) / w)) - u / 2)) / w := by
  have hder : HasDerivAt (fun t ↦ u / 2 * (1 + exp ((-t) / w))) _ t :=
    (((hasDerivAt_id' _).fun_neg.div_const w).exp.const_add 1).const_mul (u / 2)
  rw [hder.deriv]
  ring

/-- The voltage u/2 · (1 − exp(−t/w)) of a stored 0 changes at a rate equal to minus its difference from the plate voltage u/2, divided by the time constant w. -/
theorem stored_zero_satisfies_leakage_law (u w t : ℝ) (hu : 0 < u) (hw : 0 < w) (ht : 0 < t) :
    deriv (fun t ↦ u / 2 * (1 - exp ((-t) / w))) t = (-(u / 2 * (1 - exp ((-t) / w)) - u / 2)) / w := by
  have hder : HasDerivAt (fun t ↦ u / 2 * (1 - exp ((-t) / w))) _ t :=
    (((hasDerivAt_id' _).fun_neg.div_const w).exp.const_sub 1).const_mul (u / 2)
  rw [hder.deriv]
  ring

/-- The mean of the final bitline voltages for a stored 1 and a stored 0 is the precharge level p plus k times the difference between the mean cell voltage and p. -/
theorem mean_of_final_bitline_voltages (a b p k : ℝ) (ha : 0 < a) (hb : 0 < b) (hp : 0 < p) (hk : 0 < k) :
    (p + k * (a - p) + (p + k * (b - p))) / 2 = p + k * ((a + b) / 2 - p) := by
  ring

/-- If the bitline is held at ps during retention, the midpoint of the resulting cell voltages for a stored 1 and a stored 0 is ps itself. -/
theorem balanced_precharge_is_midpoint_of_its_levels (u g d ps : ℝ) (hu : 0 < u) (hg : 0 < g) (hd : 0 < d) (eps : ps = u * g / (g + d)) :
    (ps + (u - ps) * g + (ps - ps * d)) / 2 = ps := by
  subst eps
  field_simp
  ring

/-- Moving the precharge from p to the midpoint of the two cell voltages that result from p multiplies its deviation from ps by 1 − (g + d)/2. -/
theorem midpoint_correction_scales_precharge_error (p u g d ps : ℝ) (hp : 0 < p) (hu : 0 < u) (hg : 0 < g) (hd : 0 < d)
    (eps : ps = u * g / (g + d)) :
    (p + (u - p) * g + (p - p * d)) / 2 - ps = (1 - (g + d) / 2) * (p - ps) := by
  subst eps
  field_simp
  ring

end CellLeakageAndPrechargeLevelIn
